import Mathlib

/-!
# Best focus of three-beam grating images under primary spherical aberration

A line grating is imaged by its zeroth order, which passes through the pupil centre, and its two first orders. The lens has the wavefront error C(6ρ⁴ − 6ρ² + 1), where ρ is the normalised pupil radius and C > 0 is an optical path length. The defocus phase is kept to lowest order in the sine of the ray angle.

L is the vacuum wavelength, A the numerical aperture and idx the refractive index of the image medium. P and P2 are grating pitches measured at the image; r1 and r2 are the values of ρ at which their first orders cross the pupil. The image plane lies at z > 0, measured along the propagation direction from the focal plane of the unaberrated lens. On the same axis, z1 and z2 are the best-focus positions for P and P2, where the zeroth and first orders are in phase.
-/

open Real

namespace BestFocusOfThreeBeamGrating

/-- The phase of the first orders relative to the zeroth order, from spherical aberration and paraxial defocus together, equals −πL/(idx·P²) times the displacement z − z1 of the image plane from best focus. -/
theorem relative_phase_proportional_to_displacement_from_best_focus (P L A idx C z r1 z1 : ℝ) (hP : 0 < P) (hL : 0 < L) (hA : 0 < A) (hidx : 0 < idx)
    (hC : 0 < C) (hz : 0 < z) (er1 : r1 = L / (P * A))
    (ez1 : z1 = (-12) * idx * C * (1 - r1 ^ 2) / A ^ 2) :
    2 * π / L * (C * (6 * r1 ^ 4 - 6 * r1 ^ 2) - z * A ^ 2 * r1 ^ 2 / (2 * idx)) = (-π) * L / (idx * P ^ 2) * (z - z1) := by
  subst ez1 er1
  field_simp
  ring

/-- The best-focus positions of two gratings with pitches P and P2 differ by 12·idx·C·L²/A⁴ times the difference of the inverse squared pitches, 1/P² − 1/P2². -/
theorem best_focus_difference_between_two_pitches (P P2 L A idx C r1 z1 r2 z2 : ℝ) (hP : 0 < P) (hP2 : 0 < P2) (hL : 0 < L) (hA : 0 < A)
    (hidx : 0 < idx) (hC : 0 < C) (er1 : r1 = L / (P * A))
    (ez1 : z1 = (-12) * idx * C * (1 - r1 ^ 2) / A ^ 2) (er2 : r2 = L / (P2 * A))
    (ez2 : z2 = (-12) * idx * C * (1 - r2 ^ 2) / A ^ 2) :
    z1 - z2 = 12 * idx * C * L ^ 2 / A ^ 4 * (1 / P ^ 2 - 1 / P2 ^ 2) := by
  subst ez2 er2 ez1 er1
  ring

end BestFocusOfThreeBeamGrating
